# A linear distortion that a symmetry reverses never raises the ground-state energy of N independent electrons

Let $H_0$ and $V$ be finite Hermitian matrices, and let a unitary $U$ leave $H_0$ unchanged and turn $V$ into $-V$ by conjugation. Then the sum of the $N$ lowest eigenvalues of $H_0+dV$ is even and concave in the real amplitude $d$, and nonincreasing for $d\ge 0$. In a tight-binding model whose Hamiltonian has this form, with non-interacting electrons in their ground state, any resistance to the distortion must therefore come from other terms of the total energy, such as an elastic energy of the lattice.

The matrices are $M\times M$ with $0\le N\le M$. In Lean the orbital indices form the finite type `n`, and $M$ is `Fintype.card n`. Each orbital holds at most one fermion, so spin, if present, belongs to the index.

```lean
import Mathlib

open Matrix

namespace PeierlsDistortion

noncomputable section

variable {n : Type*} [Fintype n] [DecidableEq n]
```

For real levels $e_i$, let $L_N(e)$ be the smallest value of $\sum_{i\in S}e_i$ over sets $S$ of $N$ levels.

```lean
/-- The least total energy of `N` fermions placed in distinct levels `e i`. -/
def levelSum (e : n → ℝ) (N : ℕ) (hN : N ≤ Fintype.card n) : ℝ :=
  (Finset.powersetCard N (Finset.univ : Finset n)).inf'
    (Finset.powersetCard_nonempty.2 (by rwa [Finset.card_univ])) (fun S => ∑ i ∈ S, e i)
```

An $N$-electron determinant is represented by its one-particle density matrix $P$, with $P^\dagger=P$, $P^2=P$ and $\operatorname{tr}P=N$.

```lean
/-- Density matrix of an `N`-electron determinant: a Hermitian projector of trace `N`. -/
def IsSlater (P : Matrix n n ℂ) (N : ℕ) : Prop :=
  P.IsHermitian ∧ P * P = P ∧ P.trace = (N : ℂ)
```

## (a) Filling from below

Show that some set $S$ of $N$ levels attains $L_N(e)$ and satisfies
$$e_i\le e_j\qquad(i\in S,\ j\notin S).$$

**Solution.** There are finitely many candidate sets and at least one, so a minimiser $S$ exists. Moving an electron from $i\in S$ to $j\notin S$ gives another set of $N$ levels, with energy $L_N(e)-e_i+e_j$. This is at least $L_N(e)$, hence $e_i\le e_j$. The moved configuration is `insert j (S.erase i)` in the code.

```lean
/-- Aufbau principle: the least energy is reached by a set of `N` levels, none of which lies
above an empty level. -/
theorem aufbau (e : n → ℝ) (N : ℕ) (hN : N ≤ Fintype.card n) :
    ∃ S : Finset n, S.card = N ∧ levelSum e N hN = ∑ i ∈ S, e i ∧
      ∀ i ∈ S, ∀ j, j ∉ S → e i ≤ e j := by
  obtain ⟨S, hS, hE⟩ := Finset.exists_mem_eq_inf'
    (Finset.powersetCard_nonempty.2 (by rwa [Finset.card_univ]) :
      (Finset.powersetCard N (Finset.univ : Finset n)).Nonempty) (fun S => ∑ i ∈ S, e i)
  have hc := (Finset.mem_powersetCard.1 hS).2
  refine ⟨S, hc, hE, fun i hi j hj => ?_⟩
  -- move one electron from level i to level j
  have hj' : j ∉ S.erase i := fun h => hj (Finset.mem_of_mem_erase h)
  have hT : insert j (S.erase i) ∈ Finset.powersetCard N (Finset.univ : Finset n) := by
    refine Finset.mem_powersetCard.2 ⟨Finset.subset_univ _, ?_⟩
    rw [Finset.card_insert_of_notMem hj', Finset.card_erase_add_one hi, hc]
  have h2 : ∑ k ∈ S, e k ≤ ∑ k ∈ insert j (S.erase i), e k :=
    hE.symm.le.trans (Finset.inf'_le (fun S : Finset n => ∑ i ∈ S, e i) hT)
  rw [Finset.sum_insert hj', ← Finset.add_sum_erase S e hi] at h2
  linarith
```

## (b) Fractional occupations

Let $0\le w_i\le1$ and $\sum_i w_i=N$. Show that
$$L_N(e)\le\sum_i w_ie_i.$$

**Solution.** Take $S$ from (a) and a Fermi level $\mu$ with $e_i\le\mu\le e_j$ for $i\in S$, $j\notin S$: the highest filled level if $N>0$, any lower bound of the levels if $N=0$. Then
$$e_i-\mu\le w_i(e_i-\mu)\ \ (i\in S),\qquad 0\le w_j(e_j-\mu)\ \ (j\notin S).$$
Summing gives $L_N(e)-N\mu\le\sum_iw_ie_i-N\mu$. The two inequalities are the step `key`.

```lean
/-- Fractional occupations between 0 and 1 with total `N` have at least the energy of the
best integer occupation. -/
theorem levelSum_le_occupation (e w : n → ℝ) (N : ℕ) (hN : N ≤ Fintype.card n)
    (h0 : ∀ i, 0 ≤ w i) (h1 : ∀ i, w i ≤ 1) (hw : ∑ i, w i = N) :
    levelSum e N hN ≤ ∑ i, w i * e i := by
  obtain ⟨S, hc, hE, hS⟩ := aufbau e N hN
  -- a Fermi level μ separates filled from empty levels
  obtain ⟨μ, hμ1, hμ2⟩ : ∃ μ : ℝ, (∀ i ∈ S, e i ≤ μ) ∧ ∀ j, j ∉ S → μ ≤ e j := by
    rcases S.eq_empty_or_nonempty with h | h
    · obtain ⟨μ, hμ⟩ := (Set.finite_range e).bddBelow
      exact ⟨μ, by simp [h], fun j _ => hμ ⟨j, rfl⟩⟩
    · obtain ⟨m, hm, hmax⟩ := Finset.exists_max_image S e h
      exact ⟨e m, hmax, hS m hm⟩
  have key : ∀ i, (if i ∈ S then e i - μ else 0) ≤ w i * (e i - μ) := by
    intro i
    split_ifs with hi
    · nlinarith [mul_nonneg (sub_nonneg.2 (h1 i)) (sub_nonneg.2 (hμ1 i hi))]
    · exact mul_nonneg (h0 i) (sub_nonneg.2 (hμ2 i hi))
  have hsum := Finset.sum_le_sum (fun i (_ : i ∈ Finset.univ) => key i)
  rw [Finset.sum_ite_mem, Finset.univ_inter, Finset.sum_sub_distrib, Finset.sum_const, hc,
    nsmul_eq_mul] at hsum
  simp only [mul_sub, Finset.sum_sub_distrib] at hsum
  rw [← Finset.sum_mul, hw] at hsum
  linarith
```

## (c) Rotating a determinant

Let $W^\dagger W=1$ and let $P$ be an $N$-electron determinant. Show that $WPW^\dagger$ is one too, and that for every matrix $D$
$$\operatorname{tr}(WPW^\dagger\,WDW^\dagger)=\operatorname{tr}(PD).$$

**Solution.** The product is $WPW^\dagger WDW^\dagger=W(PD)W^\dagger$ (`mulc`), and cyclicity gives $\operatorname{tr}(WXW^\dagger)=\operatorname{tr}X$ (`trc`). Together they prove the equation. Setting $D=P$ in the first shows that $WPW^\dagger$ is idempotent, and $X=P$ in the second gives trace $N$. Finally, $(WPW^\dagger)^\dagger=WP^\dagger W^\dagger=WPW^\dagger$.

```lean
/-- A unitary rotation maps determinants to determinants and preserves expectation values when
the observable is rotated too. -/
theorem slater_rotate {W P : Matrix n n ℂ} {N : ℕ} (hW : Wᴴ * W = 1) (hP : IsSlater P N) :
    IsSlater (W * P * Wᴴ) N ∧
      ∀ D : Matrix n n ℂ, (W * P * Wᴴ * (W * D * Wᴴ)).trace = (P * D).trace := by
  have mulc : ∀ D : Matrix n n ℂ, W * P * Wᴴ * (W * D * Wᴴ) = W * (P * D) * Wᴴ := fun D =>
    calc W * P * Wᴴ * (W * D * Wᴴ) = W * P * (Wᴴ * W) * D * Wᴴ := by
          simp only [Matrix.mul_assoc]
      _ = W * (P * D) * Wᴴ := by
          rw [hW, Matrix.mul_one]; simp only [Matrix.mul_assoc]
  have trc : ∀ X : Matrix n n ℂ, (W * X * Wᴴ).trace = X.trace := fun X => by
    rw [Matrix.trace_mul_comm, ← Matrix.mul_assoc, hW, Matrix.one_mul]
  refine ⟨⟨?_, by rw [mulc, hP.2.1], by rw [trc, hP.2.2]⟩, fun D => by rw [mulc, trc]⟩
  show (W * P * Wᴴ)ᴴ = W * P * Wᴴ
  rw [conjTranspose_mul, conjTranspose_mul, conjTranspose_conjTranspose, hP.1.eq,
    Matrix.mul_assoc]
```

## (d) The Ky Fan principle

Let $A$ be Hermitian with eigenvalues $\varepsilon_i$. Show that
$$L_N(\varepsilon)=\min_P\operatorname{Re}\operatorname{tr}(PA),$$
where $P$ runs over the $N$-electron determinants.

**Solution.** Write $A=W\operatorname{diag}(\varepsilon)W^\dagger$ with $W$ unitary, and $Q=W^\dagger PW$, a determinant by (c). Then $\operatorname{tr}(PA)=\sum_iQ_{ii}\varepsilon_i$. Since $Q=Q^2=Q^\dagger$,
$$Q_{ii}=\sum_j|Q_{ij}|^2\ge Q_{ii}^2,$$
so $0\le Q_{ii}\le1$, and these occupations add up to $N$. Part (b) gives the lower bound. It is attained when $Q$ is diagonal with ones on the set $S$ of (a) and zeros elsewhere.

`IsLeast` states both that the value is attained and that it is a lower bound. In the proof, `hT` evaluates the trace in the eigenbasis and `hocc` is the formula for $Q_{ii}$.

```lean
/-- Ky Fan variational principle: the sum of the `N` lowest eigenvalues is the least energy
expectation value over all `N`-electron determinants. -/
theorem kyFan {A : Matrix n n ℂ} (hA : A.IsHermitian) (N : ℕ) (hN : N ≤ Fintype.card n) :
    IsLeast {E : ℝ | ∃ P, IsSlater P N ∧ E = (P * A).trace.re}
      (levelSum hA.eigenvalues N hN) := by
  obtain ⟨W, h1, h2, hD⟩ : ∃ W : Matrix n n ℂ, Wᴴ * W = 1 ∧ W * Wᴴ = 1 ∧
      A = W * diagonal (fun i => (hA.eigenvalues i : ℂ)) * Wᴴ := by
    refine ⟨hA.eigenvectorUnitary, mem_unitaryGroup_iff'.1 hA.eigenvectorUnitary.2,
      mem_unitaryGroup_iff.1 hA.eigenvectorUnitary.2, hA.spectral_theorem.trans ?_⟩
    rw [Unitary.conjStarAlgAut_apply]
    all_goals rfl
  -- in the eigenbasis only the diagonal occupations matter
  have hT : ∀ X, IsSlater X N →
      (W * X * Wᴴ * A).trace.re = ∑ i, (X i i).re * hA.eigenvalues i := by
    intro X hX
    refine (congrArg (fun Y => (W * X * Wᴴ * Y).trace.re) hD).trans ?_
    show (W * X * Wᴴ * (W * _ * Wᴴ)).trace.re = _
    rw [(slater_rotate h1 hX).2]
    simp [Matrix.trace, Matrix.mul_diagonal]
  constructor
  · obtain ⟨S, hc, hE, -⟩ := aufbau hA.eigenvalues N hN
    have hX : IsSlater (diagonal (fun i => if i ∈ S then (1 : ℂ) else 0)) N := by
      refine ⟨?_, ?_, ?_⟩
      · show (diagonal _)ᴴ = diagonal _
        rw [diagonal_conjTranspose]
        congr 1
        funext i
        by_cases h : i ∈ S <;> simp [h]
      · rw [diagonal_mul_diagonal]
        congr 1
        funext i
        by_cases h : i ∈ S <;> simp [h]
      · rw [trace_diagonal, Finset.sum_ite_mem, Finset.univ_inter, Finset.sum_const, hc,
          nsmul_eq_mul, mul_one]
    refine ⟨_, (slater_rotate h1 hX).1, ?_⟩
    have hs : ∑ i ∈ S, hA.eigenvalues i = ∑ i, if i ∈ S then hA.eigenvalues i else 0 := by
      rw [Finset.sum_ite_mem, Finset.univ_inter]
    rw [hT _ hX, hE, hs]
    refine Finset.sum_congr rfl fun i _ => ?_
    by_cases h : i ∈ S <;> simp [h]
  · rintro E ⟨P, hP, rfl⟩
    have hQ := (slater_rotate (W := Wᴴ) (by rwa [conjTranspose_conjTranspose]) hP).1
    rw [conjTranspose_conjTranspose] at hQ
    have hback : W * (Wᴴ * P * W) * Wᴴ = P := by
      calc W * (Wᴴ * P * W) * Wᴴ = (W * Wᴴ) * P * (W * Wᴴ) := by
            simp only [Matrix.mul_assoc]
        _ = P := by rw [h2, Matrix.one_mul, Matrix.mul_one]
    have ht := hT _ hQ
    rw [hback] at ht
    rw [ht]
    generalize Wᴴ * P * W = Q at hQ
    -- hermiticity and idempotency together bound each occupation between 0 and 1
    have hocc : ∀ i, (Q i i).re = ∑ j, Complex.normSq (Q i j) := by
      intro i
      have h3 := congrFun (congrFun hQ.2.1 i) i
      rw [Matrix.mul_apply] at h3
      rw [← h3, Complex.re_sum]
      refine Finset.sum_congr rfl fun j _ => ?_
      rw [← hQ.1.apply j i]
      simp [Complex.normSq_apply]
    refine levelSum_le_occupation _ _ N hN (fun i => ?_) (fun i => ?_) ?_
    · rw [hocc i]
      exact Finset.sum_nonneg fun j _ => Complex.normSq_nonneg _
    · have h4 := Finset.single_le_sum (f := fun j => Complex.normSq (Q i j))
        (fun j _ => Complex.normSq_nonneg _) (Finset.mem_univ i)
      rw [← hocc i] at h4
      simp only [Complex.normSq_apply] at h4
      nlinarith [mul_self_nonneg (Q i i).im]
    · simpa [Matrix.trace] using congrArg Complex.re hQ.2.2
```

## (e) A Hermitian family

Show that for real $d$
$$(H_0+dV)^\dagger=H_0+dV.$$

**Solution.** The adjoint is $H_0^\dagger+\bar d\,V^\dagger$, and $\bar d=d$.

```lean
omit [Fintype n] [DecidableEq n] in
/-- The Hamiltonian `H0 + d V` is Hermitian at every real distortion `d`. -/
theorem distorted_isHermitian {H0 V : Matrix n n ℂ} (h0 : H0.IsHermitian)
    (hV : V.IsHermitian) (d : ℝ) : (H0 + (d : ℂ) • V).IsHermitian := by
  show (H0 + (d : ℂ) • V)ᴴ = H0 + (d : ℂ) • V
  rw [conjTranspose_add, conjTranspose_smul, h0.eq, hV.eq]
  simp
```

The eigenvalues of $H_0+dV$ are therefore real, and $E_N(d)$ denotes the sum of the $N$ lowest.

```lean
/-- The sum of the `N` lowest eigenvalues of `H0 + d V`. -/
def energy {H0 V : Matrix n n ℂ} (h0 : H0.IsHermitian) (hV : V.IsHermitian)
    (N : ℕ) (hN : N ≤ Fintype.card n) (d : ℝ) : ℝ :=
  levelSum (distorted_isHermitian h0 hV d).eigenvalues N hN
```

## (f) A minimum of straight lines

Put $h_P=\operatorname{Re}\operatorname{tr}(PH_0)$ and $v_P=\operatorname{Re}\operatorname{tr}(PV)$. Show that
$$E_N(d)=\min_P\,(h_P+d\,v_P).$$

**Solution.** Apply (d) to $A=H_0+dV$ and use linearity of the trace.

```lean
/-- The electronic energy at distortion `d` is the minimum over determinants of an energy that
is affine in `d`. -/
theorem energy_variational {H0 V : Matrix n n ℂ} (h0 : H0.IsHermitian) (hV : V.IsHermitian)
    (N : ℕ) (hN : N ≤ Fintype.card n) (d : ℝ) :
    IsLeast {E : ℝ | ∃ P, IsSlater P N ∧ E = (P * H0).trace.re + d * (P * V).trace.re}
      (energy h0 hV N hN d) := by
  have h := kyFan (distorted_isHermitian h0 hV d) N hN
  simpa [energy, Matrix.mul_add, Matrix.mul_smul, Matrix.trace_add, Matrix.trace_smul] using h
```

## (g) Even, concave and nonincreasing

Suppose $UH_0U^\dagger=H_0$ and $UVU^\dagger=-V$. Physically, $U$ exchanges the two opposite distortions. Show that
$$E_N(-d)=E_N(d),\qquad E_N(ax+by)\ge aE_N(x)+bE_N(y),\qquad E_N(y)\le E_N(x),$$
the second for $a,b\ge0$ with $a+b=1$, the third for $0\le x\le y$.

**Solution.** *Evenness.* Let $P$ be a minimiser at $d$ and $R=UPU^\dagger$. By (c), $h_R=h_P$ and $v_R=-v_P$, so $E_N(-d)\le h_P+d\,v_P=E_N(d)$. Replacing $d$ by $-d$ gives the reverse inequality.

*Concavity.* Let $P$ be a minimiser at $ax+by$. Then
$$E_N(ax+by)=a(h_P+xv_P)+b(h_P+yv_P)\ge aE_N(x)+bE_N(y).$$

*Monotonicity.* Let $P$ be a minimiser at $x$. Using it as a trial state at $y$ and at $-y$, with evenness,
$$E_N(y)\le h_P-y|v_P|\le h_P+xv_P=E_N(x).$$
Lean splits on the sign of $v_P$ instead of writing the absolute value.

In the code, `ConcaveOn ℝ Set.univ` is concavity on the whole line, and `AntitoneOn` on `Set.Ici 0` means nonincreasing for $d\ge0$. The energy may be constant, as it is for $V=0$.

```lean
/-- If a unitary symmetry of `H0` reverses the sign of `V`, the sum of the `N` lowest
eigenvalues of `H0 + d V` is even and concave in `d`, and nonincreasing for `d ≥ 0`. -/
theorem energy_even_concave_antitone {H0 V U : Matrix n n ℂ}
    (h0 : H0.IsHermitian) (hV : V.IsHermitian) (hU : U ∈ unitaryGroup n ℂ)
    (hUH : U * H0 * Uᴴ = H0) (hUV : U * V * Uᴴ = -V) (N : ℕ) (hN : N ≤ Fintype.card n) :
    (∀ d, energy h0 hV N hN (-d) = energy h0 hV N hN d) ∧
      ConcaveOn ℝ Set.univ (energy h0 hV N hN) ∧
      AntitoneOn (energy h0 hV N hN) (Set.Ici 0) := by
  have var := energy_variational h0 hV N hN
  -- the symmetry carries a minimiser at d to a trial state at -d
  have half : ∀ d, energy h0 hV N hN (-d) ≤ energy h0 hV N hN d := by
    intro d
    obtain ⟨P, hP, hE⟩ := (var d).1
    obtain ⟨hR, htr⟩ := slater_rotate (mem_unitaryGroup_iff'.1 hU) hP
    have a := htr H0
    have b := htr V
    rw [hUH] at a
    rw [hUV, Matrix.mul_neg, Matrix.trace_neg] at b
    have hl := (var (-d)).2 ⟨_, hR, rfl⟩
    rw [a] at hl
    rw [hE, ← b, Complex.neg_re]
    linarith
  have even : ∀ d, energy h0 hV N hN (-d) = energy h0 hV N hN d := fun d =>
    le_antisymm (half d) (by simpa using half (-d))
  refine ⟨even, ⟨convex_univ, fun x _ y _ a b ha hb hab => ?_⟩, fun x hx y hy hxy => ?_⟩
  · obtain ⟨P, hP, hE⟩ := (var (a • x + b • y)).1
    have h1 := mul_le_mul_of_nonneg_left ((var x).2 ⟨P, hP, rfl⟩) ha
    have h2 := mul_le_mul_of_nonneg_left ((var y).2 ⟨P, hP, rfl⟩) hb
    rw [hE]
    simp only [smul_eq_mul]
    linear_combination h1 + h2 + (P * H0).trace.re * hab
  · obtain ⟨P, hP, hE⟩ := (var x).1
    have h1 := (var y).2 ⟨P, hP, rfl⟩
    have h2 := (var (-y)).2 ⟨P, hP, rfl⟩
    rw [even y] at h2
    have hx' : 0 ≤ x := hx
    have hy' : 0 ≤ y := hy
    rw [hE]
    rcases le_total (P * V).trace.re 0 with hv | hv
    · nlinarith [mul_nonneg (sub_nonneg.2 hxy) (neg_nonneg.2 hv)]
    · nlinarith [mul_nonneg hx' hv, mul_nonneg hy' hv]
```

## (h) When the lattice must distort

Add an elastic energy $Kd^2/2$, where the stiffness $K>0$ stands for the harmonic restoring forces not contained in the electronic term. Let $P$ be an $N$-electron ground determinant of $H_0$ with $v_P\ne0$. Show that some $d$ satisfies
$$E_N(d)+\tfrac K2d^2<E_N(0).$$

**Solution.** Take $d=-v_P/K$. By (f), the left side is at most
$$E_N(0)+d\,v_P+\tfrac K2d^2=E_N(0)-\frac{v_P^2}{2K}.$$

The condition $v_P\neq0$ says that the undistorted electrons already exert a force along the distortion; it is assumed, not derived, and $U$ is not used. If the symmetry of (g) holds as well, the condition requires a degenerate $N$-electron ground level, because $UPU^\dagger$ is then another ground determinant, with the opposite force. The energy gain per site in the Peierls instability of a long chain, to which many states near the Fermi level contribute, is not estimated here.

```lean
/-- If an `N`-electron ground determinant of the undistorted system has a nonzero expectation value
of `V`, then for every stiffness `K > 0` some distortion lowers the electronic plus elastic energy.
-/
theorem distortion_instability {H0 V P : Matrix n n ℂ} (h0 : H0.IsHermitian)
    (hV : V.IsHermitian) (N : ℕ) (hN : N ≤ Fintype.card n) (hP : IsSlater P N)
    (hground : (P * H0).trace.re = energy h0 hV N hN 0) (hv : (P * V).trace.re ≠ 0)
    {K : ℝ} (hK : 0 < K) :
    ∃ d, energy h0 hV N hN d + K / 2 * d ^ 2 < energy h0 hV N hN 0 := by
  -- the linear electronic gain beats the quadratic elastic cost
  obtain ⟨d, hd⟩ : ∃ d, (P * V).trace.re = -(K * d) :=
    ⟨-(P * V).trace.re / K, by rw [mul_div_cancel₀ _ hK.ne', neg_neg]⟩
  have hd0 : d ≠ 0 := by
    rintro rfl
    exact hv (by simpa using hd)
  have h := (energy_variational h0 hV N hN d).2 ⟨P, hP, rfl⟩
  rw [hd, hground] at h
  have hpos : 0 < K * d ^ 2 := by positivity
  exact ⟨d, by nlinarith⟩
```

## (i) A ring of four sites

Number the sites $0,\dots,3$ modulo 4. The uniform hopping $H_0$ has entries $-1$ between neighbours.

```lean
/-- Uniform nearest-neighbour hopping on a ring of four sites. -/
def ringHopping : Matrix (Fin 4) (Fin 4) ℂ :=
  !![0, -1, 0, -1; -1, 0, -1, 0; 0, -1, 0, -1; -1, 0, -1, 0]
```

The modulation $V$ has entries $-(-1)^j$ on the bond between $j$ and $j+1$, so $H_0+dV$ has alternating hoppings $-(1+d)$ and $-(1-d)$.

```lean
/-- Alternating modulation of the four bonds of the ring. -/
def ringDimerization : Matrix (Fin 4) (Fin 4) ℂ :=
  !![0, -1, 0, 1; -1, 0, 1, 0; 0, 1, 0, -1; 1, 0, -1, 0]
```

The translation $U$ sends site $j$ to site $j+1$.

```lean
/-- Translation of the ring by one site. -/
def ringShift : Matrix (Fin 4) (Fin 4) ℂ :=
  !![0, 0, 0, 1; 1, 0, 0, 0; 0, 1, 0, 0; 0, 0, 1, 0]
```

Check that $H_0$ and $V$ are Hermitian, that $U$ is unitary, and that the symmetry conditions of (g) hold.

**Solution.** $H_0$ and $V$ are real and symmetric, and $U$ permutes the basis. For any matrix $A$,
$$(UAU^\dagger)_{i+1,j+1}=A_{ij}.$$
Shifting by one site leaves the uniform bonds alone and exchanges the two kinds of alternating bond, which reverses the sign of $V$. Lean compares the matrices entry by entry. The check covers the hypotheses of (g). The ground-state condition of (h) is not checked in Lean, although it can be met on this ring for $N=2$, where $E_2(d)=-2-2|d|$.

```lean
/-- On the four-site ring, translation by one site is unitary, preserves the uniform hopping
and reverses the bond alternation; both of these matrices are Hermitian. -/
theorem ring_witness : ringHopping.IsHermitian ∧ ringDimerization.IsHermitian ∧
    ringShift ∈ unitaryGroup (Fin 4) ℂ ∧
    ringShift * ringHopping * ringShiftᴴ = ringHopping ∧
    ringShift * ringDimerization * ringShiftᴴ = -ringDimerization := by
  rw [mem_unitaryGroup_iff, star_eq_conjTranspose]
  refine ⟨?_, ?_, ?_, ?_, ?_⟩
  · show ringHoppingᴴ = ringHopping
    ext i j
    fin_cases i <;> fin_cases j <;> simp [ringHopping]
  · show ringDimerizationᴴ = ringDimerization
    ext i j
    fin_cases i <;> fin_cases j <;> simp [ringDimerization]
  · ext i j
    fin_cases i <;> fin_cases j <;> simp [ringShift, Matrix.mul_apply, Fin.sum_univ_four]
  · ext i j
    fin_cases i <;> fin_cases j <;>
      simp [ringShift, ringHopping, Matrix.mul_apply, Fin.sum_univ_four]
  · ext i j
    fin_cases i <;> fin_cases j <;>
      simp [ringShift, ringDimerization, Matrix.mul_apply, Fin.sum_univ_four]

end

end PeierlsDistortion
```

```lean
#print axioms PeierlsDistortion.energy_even_concave_antitone
#print axioms PeierlsDistortion.distortion_instability
```

```
'PeierlsDistortion.energy_even_concave_antitone' depends on axioms: [propext, Classical.choice, Quot.sound]
'PeierlsDistortion.distortion_instability' depends on axioms: [propext, Classical.choice, Quot.sound]
```
